import Mathlib

/-!
# Oxynitride growth in NO with site blocking and diffusion through the film

An oxynitride film grows in NO on hydrogen-terminated silicon from zero thickness. NO crosses it by steady diffusion, without reacting on the way, and undergoes a first-order reaction at interface sites that growth progressively blocks.

Here y is the film thickness, ys its limit, Di the diffusivity, Ca the constant NO concentration just inside the outer surface, Ci the interface concentration, ka the rate coefficient with all sites free, and Na the NO molecules consumed per film volume. f is the free-site fraction 1 − y/ys, except in the last theorem, where it stands for −ln(1 − y/ys).

Write k = ka·Ca/Na (initial rate), B = 2·Di·Ca/Na and ε = 2k·ys/B. The growth time is t = −(ys/k)·ln(1 − y/ys) + y²/B. At scaled time tau = k·t/ys, y/ys = u0 + ε·u1 + O(ε²), where u0 is the fast-transport result and u1 the first-order coefficient.
-/

open Real

namespace OxynitrideGrowthInNoWithSite

/-- With the interface concentration Ci = Ca/(1 + ka·f·y/Di), the diffusive flux of NO through the film equals the flux ka·f·Ci consumed at the interface. -/
theorem interface_concentration_balances_fluxes (f ka Di Ca y Ci : ℝ) (hf : 0 < f) (hka : 0 < ka) (hDi : 0 < Di) (hCa : 0 < Ca)
    (hy : 0 < y) (eCi : Ci = Ca / (1 + ka * f * y / Di)) :
    Di * (Ca - Ci) / y = ka * f * Ci := by
  subst eCi
  field_simp
  ring

/-- With the interface concentration Ci = Ca/(1 + ka·f·y/Di), the growth rate ka·f·Ci/Na is the reciprocal of the sum of a reaction term 1/(k·f) and a transport term 2y/B. -/
theorem growth_rate_is_reciprocal_of_reaction_plus_transport_terms (f ka Di Ca Na y Ci : ℝ) (hf : 0 < f) (hka : 0 < ka) (hDi : 0 < Di) (hCa : 0 < Ca)
    (hNa : 0 < Na) (hy : 0 < y) (eCi : Ci = Ca / (1 + ka * f * y / Di)) :
    ka * f * Ci / Na = 1 / (1 / (ka * Ca / Na * f) + 2 * y / (2 * Di * Ca / Na)) := by
  subst eCi
  field_simp

/-- The transport parameter ε = 2k·ys/B equals ka·ys/Di, the rate coefficient times the limiting thickness divided by the diffusivity. -/
theorem transport_parameter_eq_rate_coefficient_mul_limit_div_diffusivity (ka Di Ca Na ys : ℝ) (hka : 0 < ka) (hDi : 0 < Di) (hCa : 0 < Ca) (hNa : 0 < Na)
    (hys : 0 < ys) :
    2 * (ka * Ca / Na) * ys / (2 * Di * Ca / Na) = ka * ys / Di := by
  field_simp

/-- The scaled fast-transport thickness u0 = 1 − exp(−tau) satisfies du0/dtau = 1 − u0 for tau > 0. -/
theorem fast_transport_thickness_satisfies_site_blocking_equation (tau u0 : ℝ) (htau : 0 < tau) (eu0 : u0 = 1 - exp (-tau)) :
    deriv (fun tau ↦ 1 - exp (-tau)) tau = 1 - u0 := by
  subst eu0
  have hder : HasDerivAt (fun tau ↦ 1 - exp (-tau)) _ tau :=
    (hasDerivAt_id' _).fun_neg.exp.const_sub 1
  rw [hder.deriv]
  ring

/-- The first-order coefficient u1 = −exp(−tau)·(1 − exp(−tau))²/2 satisfies du1/dtau + u1 = −u0·(1 − u0)² for tau > 0, where u0 = 1 − exp(−tau). -/
theorem first_order_coefficient_satisfies_linear_rate_equation (tau u0 u1 : ℝ) (htau : 0 < tau) (eu0 : u0 = 1 - exp (-tau))
    (eu1 : u1 = (-exp (-tau)) * (1 - exp (-tau)) ^ 2 / 2) :
    deriv (fun tau ↦ (-exp (-tau)) * (1 - exp (-tau)) ^ 2 / 2) tau + u1 = (-u0) * (1 - u0) ^ 2 := by
  subst eu1 eu0
  have hder : HasDerivAt (fun tau ↦ (-exp (-tau)) * (1 - exp (-tau)) ^ 2 / 2) _ tau :=
    ((hasDerivAt_id' _).fun_neg.exp.fun_neg.fun_mul (((hasDerivAt_id' _).fun_neg.exp.const_sub 1).fun_pow 2)).div_const 2
  rw [hder.deriv]
  ring

/-- The growth time (ys/k)·f + y²/B, where f stands for −ln(1 − y/ys), multiplied by the concentration Ca equals Na·ys·f/ka + Na·y²/(2·Di), an expression that does not contain Ca. -/
theorem concentration_times_growth_time_independent_of_concentration (f ka Di Ca Na y ys : ℝ) (hf : 0 < f) (hka : 0 < ka) (hDi : 0 < Di) (hCa : 0 < Ca)
    (hNa : 0 < Na) (hy : 0 < y) (hys : 0 < ys) :
    Ca * (ys / (ka * Ca / Na) * f + y ^ 2 / (2 * Di * Ca / Na)) = Na * ys * f / ka + Na * y ^ 2 / (2 * Di) := by
  field_simp

end OxynitrideGrowthInNoWithSite
